import Mathlib

/-!
# Sensing window of a single-ended read bitline

A memory bitline of constant capacitance is precharged to the voltage v and released. The selected cell draws a constant current i or nothing. The unselected cells together leak a constant current between 0 and j, depending on their data, with j < i. Currents flow until the bitline reaches ground. The window is the lowest held-high voltage minus the highest discharged voltage. It peaks at v(1 − j/i), when the discharged bitline without leakage reaches ground. The ratio j/i is called a. The capacitance may shift by the factor 1 + b or 1 − b, with 0 < b < 1 − a, while the sensing instant stays at the original peak. The window then loses v(1 − a)b/(1 + b) or vab/(1 − b), respectively.
-/

open Real

namespace SensingWindowOfASingleEnded

/-- The difference (1 − a)(1 − b) − a(1 + b), whose sign tells whether the larger or the smaller capacitance costs more window, equals 1 − b − 2a. -/
theorem capacitance_shift_loss_comparison (a b : ℝ) (ha : 0 < a) (hb : 0 < b) :
    (1 - a) * (1 - b) - a * (1 + b) = 1 - b - 2 * a := by
  ring

/-- The derivative of the peak window v(1 − j/i) with respect to the read current i, at fixed v and j, is vj/i². -/
theorem deriv_peak_window_wrt_read_current (v j i : ℝ) (hv : 0 < v) (hj : 0 < j) (hi : 0 < i) :
    deriv (fun i ↦ v * (1 - j / i)) i = v * j / i ^ 2 := by
  have hder : HasDerivAt (fun i ↦ v * (1 - j / i)) _ i :=
    (((hasDerivAt_const _ j).fun_div (hasDerivAt_id' _) (by positivity)).const_sub 1).const_mul v
  rw [hder.deriv]
  ring

/-- In units of v, the peak window 1/(1 + a) for unselected cells that leak fully in both reads exceeds the peak window 1 − a for arbitrary data by a²/(1 + a). -/
theorem peak_window_gain_with_full_leakage_in_both_reads (a : ℝ) (ha : 0 < a) :
    1 / (1 + a) - (1 - a) = a ^ 2 / (1 + a) := by
  field_simp
  ring

end SensingWindowOfASingleEnded
